import Mathlib

/-!
# Forced harmonic oscillator: potential difference and variance of the final level

A harmonic oscillator of constant mass M and angular frequency ω is driven by a prescribed force, initially zero and finally constant. Lengths are in units of ℓ = √(ħ/Mω), energies in units of ħω. With f the force in units of Mω²ℓ, the potential is V(q) = q²/2 − fq. In the density matrix ρ(q + y/2, q − y/2), q is the midpoint and y the separation of the two positions.

The oscillator starts in level k (a real variable in the theorem) and ends in level n of the final well. Wv is the energy, above the final well's bottom, of a classical oscillator driven by the same force from rest at the origin. The moments ⟨n⟩ = k + Wv and ⟨n(n − 1)⟩ = Wv² + 4k·Wv + k(k − 1), obtained from the generating function of the transition probabilities, are taken as given.
-/

open Real

namespace ForcedHarmonicOscillatorPotentialDifferenceAnd

/-- For a positive force f, the potential V(q) = q²/2 − fq satisfies V(q + y/2) − V(q − y/2) = (q − f)y. -/
theorem potential_difference_eq_displacement_mul_separation (f q y : ℝ) (hf : 0 < f) :
    (q + y / 2) ^ 2 / 2 - f * (q + y / 2) - ((q - y / 2) ^ 2 / 2 - f * (q - y / 2)) = (q - f) * y := by
  ring

/-- For Wv > 0, inserting the given moments into the variance ⟨n(n − 1)⟩ + ⟨n⟩ − ⟨n⟩² of the final level yields (2k + 1)·Wv, where k is the initial level. -/
theorem final_level_variance_from_moments (Wv k : ℝ) (hWv : 0 < Wv) :
    Wv ^ 2 + 4 * k * Wv + k * (k - 1) + (k + Wv) - (k + Wv) ^ 2 = (2 * k + 1) * Wv := by
  ring

end ForcedHarmonicOscillatorPotentialDifferenceAnd
